import Mathlib

/-!
# Line shape of free-electron recombination at a neutral acceptor

A free electron in a semiconductor recombines with a hole bound to a neutral acceptor and emits a photon, without phonons. The bands are parabolic and isotropic, the acceptor is hydrogenic, and the electrons are nondegenerate with temperature Tₑ. The line shape I is the photon emission rate per unit photon energy, divided by the photon energy. With E the photon energy minus the threshold (band gap minus acceptor binding energy E_A), I ∝ √E · exp(−E/kTₑ) · [1 + mₑE/(m_h E_A)]⁻⁴, where k is Boltzmann's constant and mₑ and m_h are the effective masses of electron and hole. In the theorems, x = E/(kTₑ) and b = mₑkTₑ/(m_h E_A), both positive. Up to an additive constant, ln I is log x / 2 − x − 4 log(1 + b x).
-/

open Real

namespace LineShapeOfFreeElectronRecombination

/-- The derivative of ln I with respect to x, multiplied by 2x(1 + bx), equals the quadratic polynomial 1 − (2 + 7b)x − 2bx². -/
theorem log_line_shape_deriv_mul_eq_quadratic (x b : ℝ) (hx : 0 < x) (hb : 0 < b) :
    2 * x * (1 + b * x) * deriv (fun x ↦ log x / 2 - x - 4 * log (1 + b * x)) x = 1 - (2 + 7 * b) * x - 2 * b * x ^ 2 := by
  have hder : HasDerivAt (fun x ↦ log x / 2 - x - 4 * log (1 + b * x)) _ x :=
    ((((hasDerivAt_id' _).log (by positivity)).div_const 2).fun_sub (hasDerivAt_id' _)).fun_sub (((((hasDerivAt_id' _).const_mul b).const_add 1).log (by positivity)).const_mul 4)
  rw [hder.deriv]
  field_simp
  ring

/-- The slope of ln(I/√x) against x is −1 − 4b/(1 + bx). -/
theorem deriv_log_line_shape_div_sqrt (x b : ℝ) (hx : 0 < x) (hb : 0 < b) :
    deriv (fun x ↦ log x / 2 - x - 4 * log (1 + b * x) - log x / 2) x = (-1) - 4 * b / (1 + b * x) := by
  have hder : HasDerivAt (fun x ↦ log x / 2 - x - 4 * log (1 + b * x) - log x / 2) _ x :=
    (((((hasDerivAt_id' _).log (by positivity)).div_const 2).fun_sub (hasDerivAt_id' _)).fun_sub (((((hasDerivAt_id' _).const_mul b).const_add 1).log (by positivity)).const_mul 4)).fun_sub (((hasDerivAt_id' _).log (by positivity)).div_const 2)
  rw [hder.deriv]
  ring

end LineShapeOfFreeElectronRecombination
